import Mathlib

/-!
# Fluorine Diffusion and Trapping Ahead of a Receding Silicon Surface

A silicon surface etched by fluorine recedes at constant speed v and lies at x = v·t, where x is the position in the lattice and t the time. The depth below the surface is z = x − v·t. Mobile F diffuses in the solid with the constant diffusion coefficient D and is caught irreversibly by lattice-fixed traps of density Ntr, each holding one atom. The capture rate per volume is k times the mobile concentration times the fraction of empty traps. The profiles are steady as seen from the surface, and C0 is the mobile concentration just inside it. For unsaturated traps (empty fraction set to 1), the mobile concentration is C0·exp(−q·z) with q = (v + √(v² + 4kD))/(2D). For a prescribed mobile profile C0·exp(−a·z) with any decay constant a > 0, occ is the occupied fraction of the traps at depth z.
-/

open Real

namespace FluorineDiffusionAndTrappingAheadOf

/-- At a fixed lattice position x, the trapped concentration k/(v·q)·C0·exp(−q·(x − v·t)) has a time derivative equal to the unsaturated capture rate, k times the mobile concentration. -/
theorem trapped_concentration_grows_at_unsaturated_capture_rate (v D k x t C0 q : ℝ) (hv : 0 < v) (hD : 0 < D) (hk : 0 < k) (hx : 0 < x) (ht : 0 < t)
    (hC0 : 0 < C0) (eq : q = (v + √(v ^ 2 + 4 * k * D)) / (2 * D)) :
    deriv (fun t ↦ k / (v * ((v + √(v ^ 2 + 4 * k * D)) / (2 * D))) * C0 * exp ((-((v + √(v ^ 2 + 4 * k * D)) / (2 * D))) * (x - v * t))) t = k * C0 * exp ((-q) * (x - v * t)) := by
  subst eq
  have hder : HasDerivAt (fun t ↦ k / (v * ((v + √(v ^ 2 + 4 * k * D)) / (2 * D))) * C0 * exp ((-((v + √(v ^ 2 + 4 * k * D)) / (2 * D))) * (x - v * t))) _ t :=
    ((((hasDerivAt_id' _).const_mul v).const_sub x).const_mul (-((v + √(v ^ 2 + 4 * k * D)) / (2 * D)))).exp.const_mul (k / (v * ((v + √(v ^ 2 + 4 * k * D)) / (2 * D))) * C0)
  rw [hder.deriv]
  field_simp

/-- The derivative of the decay constant q with respect to the recession speed v, at fixed D and k, is q/√(v² + 4kD). -/
theorem deriv_decay_constant_wrt_recession_speed (v D k q : ℝ) (hv : 0 < v) (hD : 0 < D) (hk : 0 < k)
    (eq : q = (v + √(v ^ 2 + 4 * k * D)) / (2 * D)) :
    deriv (fun v ↦ (v + √(v ^ 2 + 4 * k * D)) / (2 * D)) v = q / √(v ^ 2 + 4 * k * D) := by
  subst eq
  have hder : HasDerivAt (fun v ↦ (v + √(v ^ 2 + 4 * k * D)) / (2 * D)) _ v :=
    ((hasDerivAt_id' _).fun_add ((((hasDerivAt_id' _).fun_pow 2).add_const (4 * k * D)).sqrt (by positivity))).div_const (2 * D)
  rw [hder.deriv]
  field_simp
  ring

/-- For the prescribed mobile profile C0·exp(−a·z), the trap occupancy 1 − exp(−k·C0·exp(−a·z)/(v·Ntr·a)) satisfies the steady capture equation with saturation: −v times its depth derivative equals k/Ntr times the mobile concentration times the fraction of empty traps. -/
theorem trap_occupancy_satisfies_saturable_capture_equation (v k z C0 Ntr a occ : ℝ) (hv : 0 < v) (hk : 0 < k) (hz : 0 < z) (hC0 : 0 < C0)
    (hNtr : 0 < Ntr) (ha : 0 < a)
    (eocc : occ = 1 - exp ((-k) * C0 * exp ((-a) * z) / (v * Ntr * a))) :
    (-v) * deriv (fun z ↦ 1 - exp ((-k) * C0 * exp ((-a) * z) / (v * Ntr * a))) z = k * C0 * exp ((-a) * z) * (1 - occ) / Ntr := by
  subst eocc
  have hder : HasDerivAt (fun z ↦ 1 - exp ((-k) * C0 * exp ((-a) * z) / (v * Ntr * a))) _ z :=
    ((((hasDerivAt_id' _).const_mul (-a)).exp.const_mul ((-k) * C0)).div_const (v * Ntr * a)).exp.const_sub 1
  rw [hder.deriv]
  field_simp
  ring

end FluorineDiffusionAndTrappingAheadOf
